import Mathlib

/-!
# Impact ionisation near a transistor drain: the integrand of the correction factor

In a model n-channel transistor in saturation, the field along the channel rises exponentially towards the drain, E(x) = Eₘ exp(x/ℓ) for x ≤ 0, with its peak Eₘ at x = 0. An electron creates α(E) = A exp(−B/E) electron–hole pairs per unit path, with A and B positive constants. The integral of α over the path is (Aℓ exp(−z)/z) R(z), where R(z) = ∫₀^∞ exp(−y) z/(z + y) dy corrects the leading form.

Here z = B/Eₘ, and y = B/E − B/Eₘ is the integration variable, positive where the field is below its peak. The fraction z/(z + y) is therefore the local field divided by the peak field, E/Eₘ. The theorems concern this fraction in the integrand of R.
-/

open Real

namespace ImpactIonisationNearATransistorDrain

/-- For positive z and y, the field ratio z/(z + y) equals the first-order form 1 − y/z plus the exact remainder y²/(z(z + y)). -/
theorem field_ratio_eq_first_order_add_remainder (z y : ℝ) (hz : 0 < z) (hy : 0 < y) :
    1 - y / z + y ^ 2 / (z * (z + y)) = z / (z + y) := by
  field_simp
  ring

/-- For positive z and y, the derivative of the field ratio z/(z + y) with respect to z, at fixed y, is y/(z + y)². -/
theorem deriv_field_ratio_wrt_z (z y : ℝ) (hz : 0 < z) (hy : 0 < y) :
    deriv (fun z ↦ z / (z + y)) z = y / (z + y) ^ 2 := by
  have hder : HasDerivAt (fun z ↦ z / (z + y)) _ z :=
    (hasDerivAt_id' _).fun_div ((hasDerivAt_id' _).add_const y) (by positivity)
  rw [hder.deriv]
  ring

end ImpactIonisationNearATransistorDrain
